import Mathlib

/-!
# Phase-averaged transmission through two grain boundaries

An electron in a single-mode wire meets two current-conserving boundaries in succession. Scattering is elastic, and the grain between them preserves phase coherence. The symbols u and v are the transmission probabilities T₁ and T₂ of the boundaries, with 0 < Tⱼ ≤ 1, so 1 − u and 1 − v are the reflection probabilities R₁ and R₂. The symbol ph is the phase φ gained in one round trip between the boundaries, taken as uniformly distributed between 0 and 2π over an ensemble of wires with the same T₁ and T₂.

The pair transmits with probability T(φ) = T₁T₂/(1 + R₁R₂ − 2√(R₁R₂) cos φ), whose phase average is ⟨T⟩ = T₁T₂/(1 − R₁R₂). The theorems are algebraic identities that take these two expressions as given. The ratio xⱼ = (1 − Tⱼ)/Tⱼ is the resistance added by boundary j alone, in units of h/(2e²).
-/

open Real

namespace PhaseAveragedTransmissionThroughTwoGrain

/-- The expression T₁T₂/(1 − R₁R₂) for the phase-averaged transmission equals T₁T₂/(T₁ + T₂ − T₁T₂). -/
theorem mean_transmission_in_terms_of_boundary_transmissions (u v : ℝ) (hu : 0 < u) (hv : 0 < v) (hne : 1 - (1 - u) * (1 - v) ≠ 0)
    (hne1 : u + v - u * v ≠ 0) :
    u * v / (1 - (1 - u) * (1 - v)) = u * v / (u + v - u * v) := by
  ring

/-- For ⟨T⟩ = T₁T₂/(T₁ + T₂ − T₁T₂), the ratio (1 − ⟨T⟩)/⟨T⟩ equals the sum (1 − T₁)/T₁ + (1 − T₂)/T₂ of the ratios of the two boundaries. -/
theorem reflection_to_transmission_ratios_add_for_mean_transmission (u v : ℝ) (hu : 0 < u) (hv : 0 < v) (hne : u * v / (u + v - u * v) ≠ 0)
    (hne1 : u + v - u * v ≠ 0) :
    (1 - u * v / (u + v - u * v)) / (u * v / (u + v - u * v)) = (1 - u) / u + (1 - v) / v := by
  field_simp
  ring

/-- At round-trip phase φ, the ratio of reflection to transmission of the pair, 1/T(φ) − 1, equals (R₁ + R₂ − 2√(R₁R₂) cos φ)/(T₁T₂). -/
theorem reflection_to_transmission_ratio_at_fixed_phase (u v ph : ℝ) (hu : 0 < u) (hv : 0 < v) :
    (1 + (1 - u) * (1 - v) - 2 * √((1 - u) * (1 - v)) * cos ph) / (u * v) - 1 = (1 - u + (1 - v) - 2 * √((1 - u) * (1 - v)) * cos ph) / (u * v) := by
  field_simp
  ring

/-- The phase-independent term (R₁ + R₂)/(T₁T₂) of 1/T(φ) − 1 equals x₁ + x₂ + 2x₁x₂, where xⱼ = (1 − Tⱼ)/Tⱼ. -/
theorem phase_independent_part_of_ratio_eq_sum_plus_cross_term (u v : ℝ) (hu : 0 < u) (hv : 0 < v) :
    (1 - u + (1 - v)) / (u * v) = (1 - u) / u + (1 - v) / v + 2 * ((1 - u) / u) * ((1 - v) / v) := by
  field_simp
  ring

end PhaseAveragedTransmissionThroughTwoGrain
